import Mathlib

/-!
# Arrival of a free particle: the flux kernel and the phase of a chopped packet

A free particle of mass M moves along x with positive momenta and arrives at x = 0. Its energy is En and its momentum √(2·M·En).

The probability flux at x = 0 is a quadratic form in the normalised energy amplitude. Its kernel between two positive momenta p and q is (p + q)/(2√(pq)), normalised to 1 for p = q.

A packet behind a chopper, such as an H₂ molecule treated as a point mass, is assumed to have the energy amplitude g·exp(iθ), with g real and ħθ = √(2·M·En)·a + En·ts. Here a is the distance from the chopper at x = −a to the arrival point, and ts is the mean time at which the packet passes the chopper. In Kijowski's arrival-time distribution, the mean arrival time is the average of d(ħθ)/dEn with weight g².
-/

open Real

namespace ArrivalOfAFreeParticleThe

/-- For positive momenta p and q, the square of the flux kernel (p + q)/(2√(pq)) minus 1 equals (p − q)²/(4pq). -/
theorem flux_kernel_sq_sub_one (p q : ℝ) (hp : 0 < p) (hq : 0 < q) :
    ((p + q) / (2 * √(p * q))) ^ 2 - 1 = (p - q) ^ 2 / (4 * p * q) := by
  field_simp
  rw [Real.sq_sqrt (by positivity)]
  ring

/-- For positive mass, energy and distance, the derivative of ħθ = √(2·M·En)·a + En·ts with respect to the energy En is the classical flight time M·a/√(2·M·En) over the distance a plus the mean time ts of passage through the chopper. -/
theorem packet_phase_energy_deriv_eq_flight_time_add_chopper_time (M En a ts : ℝ) (hM : 0 < M) (hEn : 0 < En) (ha : 0 < a) :
    deriv (fun En ↦ √(2 * M * En) * a + En * ts) En = M * a / √(2 * M * En) + ts := by
  have hder : HasDerivAt (fun En ↦ √(2 * M * En) * a + En * ts) _ En :=
    ((((hasDerivAt_id' _).const_mul (2 * M)).sqrt (by positivity)).mul_const a).fun_add ((hasDerivAt_id' _).mul_const ts)
  rw [hder.deriv]
  ring

end ArrivalOfAFreeParticleThe
